import Mathlib

/-!
# Algebra for the 5/16 screening constant and the local screening in two-electron ions

Two nonrelativistic electrons with Coulomb forces share one spherical orbital around a fixed point nucleus of charge Z (x in the theorems). The best single-exponential orbital has screening constant 5/16 and energy −(Z − 5/16)² hartree.

Freeing the orbital's shape gives, to leading order in 1/Z, the local screening σ(r) = (Pp + Qq·e^(−2r))/(16r²). Here r is the distance from the nucleus in units of a₀/Z (a₀ is the Bohr radius), Pp = 10r² − 6r − 3 and Qq = 8r² + 12r + 3. The energy's Z-independent term becomes −⟨σ²⟩, averaged with weight 4r²e^(−2r), where

64⟨σ²⟩ = ∫₀^∞ [Pp²·e^(−2r) + 2·Pp·Qq·e^(−4r) + Qq²·e^(−6r)] dr/r².

The constant terms of these three polynomial products contribute u/r² to the integrand, with u = 9[e^(−2r) − 2e^(−4r) + e^(−6r)]. Integration by parts replaces u/r² by (du/dr)/r.
-/

open Real

namespace AlgebraForTheScreeningConstantAnd

/-- For nuclear charge x > 0, the energy −(x − 5/16)² of the best single-exponential orbital equals −x² + 5x/8 − 25/256. -/
theorem best_exponential_energy_expanded (x : ℝ) (hx : 0 < x) :
    -(x - 5 / 16) ^ 2 = (-x ^ 2) + 5 * x / 8 - 25 / 256 := by
  ring

/-- Twice the product of the polynomials Pp and Qq in the local screening is 160r⁴ + 144r³ − 132r² − 108r − 18. -/
theorem screening_polynomials_cross_term (r Pp Qq : ℝ) (hr : 0 < r) (ePp : Pp = 10 * r ^ 2 - 6 * r - 3)
    (eQq : Qq = 8 * r ^ 2 + 12 * r + 3) :
    2 * Pp * Qq = 160 * r ^ 4 + 144 * r ^ 3 - 132 * r ^ 2 - 108 * r - 18 := by
  subst eQq ePp
  ring

/-- For r > 0, adding du/dr to 36e^(−2r) − 108e^(−4r) + 72e^(−6r), the coefficients of r in Pp², 2·Pp·Qq and Qq² with their exponentials, gives 18[e^(−2r) − 2e^(−4r) + e^(−6r)]. -/
theorem derivative_of_constant_terms_plus_linear_coefficients (r : ℝ) (hr : 0 < r) :
    deriv (fun r ↦ 9 * (exp ((-2) * r) - 2 * exp ((-4) * r) + exp ((-6) * r))) r + 36 * exp ((-2) * r) - 108 * exp ((-4) * r) + 72 * exp ((-6) * r) = 18 * (exp ((-2) * r) - 2 * exp ((-4) * r) + exp ((-6) * r)) := by
  have hder : HasDerivAt (fun r ↦ 9 * (exp ((-2) * r) - 2 * exp ((-4) * r) + exp ((-6) * r))) _ r :=
    ((((hasDerivAt_id' _).const_mul (-2)).exp.fun_sub (((hasDerivAt_id' _).const_mul (-4)).exp.const_mul 2)).fun_add ((hasDerivAt_id' _).const_mul (-6)).exp).const_mul 9
  rw [hder.deriv]
  ring

end AlgebraForTheScreeningConstantAnd
